import Mathlib

/-!
# Temperature sensitivity of a P₄ feed from red phosphorus

Red phosphorus at absolute temperature t supplies ideal P₄ vapour, which leaves by molecular flow through a thin orifice of area Ao, with no return. The solid's volume is neglected. r is the gas constant, kk Boltzmann's constant, m the mass of a P₄ molecule. The latent heat per mole of P₄ is la + lb·t, or a constant ell. ps is the saturation pressure, pc the steady vaporiser pressure, As the exposed charge area and al the condensation coefficient. Where this coefficient varies as exp(g·t), As is the exposed area times the coefficient's constant prefactor, and rhot = Ao/(As·exp(g·t)). Where the flow contains exp(−ell/(r·t)), Ao is the orifice area times the saturation pressure's constant prefactor. y is the temperature error divided by the set temperature, and bb is the latent heat divided by r times the set temperature.
-/

open Real

namespace TemperatureSensitivityOfAPFeed

/-- For the logarithmic saturation pressure −la/(r·t) + (lb/r)·ln t, up to an additive constant, the temperature derivative is the local latent heat la + lb·t divided by r·t². -/
theorem log_saturation_pressure_slope_for_linear_latent_heat (t r la lb : ℝ) (ht : 0 < t) (hr : 0 < r) (hla : 0 < la) (hlb : 0 < lb) :
    deriv (fun t ↦ (-la) / (r * t) + lb / r * log t) t = (la + lb * t) / (r * t ^ 2) := by
  have hder : HasDerivAt (fun t ↦ (-la) / (r * t) + lb / r * log t) _ t :=
    ((hasDerivAt_const _ (-la)).fun_div ((hasDerivAt_id' _).const_mul r) (by positivity)).fun_add (((hasDerivAt_id' _).log (by positivity)).const_mul (lb / r))
  rw [hder.deriv]
  field_simp
  ring

/-- The vaporiser pressure ps/(1 + Ao/(al·As)) satisfies the balance between net evaporation from the charge and outflow through the orifice, written with the common flux factor divided out. -/
theorem vaporiser_pressure_satisfies_steady_balance (al Ao As ps pc : ℝ) (hal : 0 < al) (hAo : 0 < Ao) (hAs : 0 < As) (hps : 0 < ps)
    (epc : pc = ps / (1 + Ao / (al * As))) :
    al * As * (ps - pc) = Ao * pc := by
  subst epc
  field_simp
  ring

/-- When the condensation coefficient is proportional to exp(g·t), the temperature derivative of −ln(1 + rhot) is g·rhot/(1 + rhot). -/
theorem condensation_coefficient_contribution_to_log_slope (t Ao As g rhot : ℝ) (ht : 0 < t) (hAo : 0 < Ao) (hAs : 0 < As) (hg : 0 < g)
    (erhot : rhot = Ao / (As * exp (g * t))) :
    deriv (fun t ↦ -log (1 + Ao / (As * exp (g * t)))) t = rhot / (1 + rhot) * g := by
  subst erhot
  have hder : HasDerivAt (fun t ↦ -log (1 + Ao / (As * exp (g * t)))) _ t :=
    ((((hasDerivAt_const _ Ao).fun_div (((hasDerivAt_id' _).const_mul g).exp.const_mul As) (by positivity)).const_add 1).log (by positivity)).fun_neg
  rw [hder.deriv]
  field_simp
  ring

/-- For saturated vapour with constant latent heat ell, the logarithm of the molecular flow through the orifice has the temperature derivative ell/(r·t²) − 1/(2·t). -/
theorem log_slope_of_saturated_molecular_flow (m t r Ao ell kk : ℝ) (hm : 0 < m) (ht : 0 < t) (hr : 0 < r) (hAo : 0 < Ao)
    (hell : 0 < ell) (hkk : 0 < kk) :
    deriv (fun t ↦ log (Ao * exp ((-ell) / (r * t)) / √(2 * π * m * kk * t))) t = ell / (r * t ^ 2) - 1 / (2 * t) := by
  have hder : HasDerivAt (fun t ↦ log (Ao * exp ((-ell) / (r * t)) / √(2 * π * m * kk * t))) _ t :=
    ((((hasDerivAt_const _ (-ell)).fun_div ((hasDerivAt_id' _).const_mul r) (by positivity)).exp.const_mul Ao).fun_div (((hasDerivAt_id' _).const_mul (2 * π * m * kk)).sqrt (by positivity)) (by positivity)).log (by positivity)
  rw [hder.deriv]
  field_simp
  rw [Real.sq_sqrt (by positivity)]
  ring

/-- The flow ratio exp(bb·y/(1 + y))/√(1 + y) has the derivative bb − 1/2 with respect to the relative temperature error y at y = 0. -/
theorem flow_ratio_slope_at_set_temperature (bb : ℝ) (hbb : 0 < bb) (hne : √(1 + 0) ≠ 0) :
    deriv (fun y ↦ exp (bb * y / (1 + y)) / √(1 + y)) 0 = bb - 1 / 2 := by
  have hder : HasDerivAt (fun y ↦ exp (bb * y / (1 + y)) / √(1 + y)) _ 0 :=
    (((hasDerivAt_id' _).const_mul bb).fun_div ((hasDerivAt_id' _).const_add 1) (by positivity)).exp.fun_div (((hasDerivAt_id' _).const_add 1).sqrt (by positivity)) (by positivity)
  rw [hder.deriv]
  norm_num

end TemperatureSensitivityOfAPFeed
